import Mathlib

/-!
# Halogen diffusion through a moving halosilyl layer during steady etching

A halosilyl layer of steady thickness covers a semiconductor being etched; zs is the depth below its outer surface. Dissolved halogen, at concentration Cs just inside that surface, diffuses inward with constant diffusivity Ds and is not consumed inside the layer. At the semiconductor interface it is bound at the rate Js per unit area, equal to the rate constant ks times the concentration there. The layer holds bound halogen at uniform concentration Ns and streams outward at speed Js/Ns, carrying dissolved halogen along, so the net inward flux is diffusion minus this transport.

prof is the dissolved concentration at depth zs. xrest = Ds(Cs/Js − 1/ks) is the steady thickness of a layer at rest. The variable es stands for 1/Ns; in terms of it, the moving layer's thickness is (Ds/Js)·ln[(1 + es·Cs)/(1 + es·Js/ks)]/es.
-/

open Real

namespace HalogenDiffusionThroughAMovingHalosilyl

/-- For the dissolved halogen profile prof = (Ns + Cs)·exp(−Js·zs/(Ds·Ns)) − Ns, the inward diffusive flux minus the outward transport (Js/Ns)·prof equals Js at every depth zs > 0. -/
theorem exponential_profile_satisfies_flux_equation (zs Ds Js Cs Ns prof : ℝ) (hzs : 0 < zs) (hDs : 0 < Ds) (hJs : 0 < Js) (hCs : 0 < Cs)
    (hNs : 0 < Ns) (eprof : prof = (Ns + Cs) * exp ((-Js) * zs / (Ds * Ns)) - Ns) :
    (-Ds) * deriv (fun zs ↦ (Ns + Cs) * exp ((-Js) * zs / (Ds * Ns)) - Ns) zs - Js / Ns * prof = Js := by
  subst eprof
  have hder : HasDerivAt (fun zs ↦ (Ns + Cs) * exp ((-Js) * zs / (Ds * Ns)) - Ns) _ zs :=
    ((((hasDerivAt_id' _).const_mul (-Js)).div_const (Ds * Ns)).exp.const_mul (Ns + Cs)).sub_const Ns
  rw [hder.deriv]
  field_simp
  ring

/-- At the outer surface, zs = 0, the exponential profile equals the surface concentration Cs. -/
theorem exponential_profile_takes_surface_concentration (Ds Js Cs Ns : ℝ) (hDs : 0 < Ds) (hJs : 0 < Js) (hCs : 0 < Cs) (hNs : 0 < Ns) :
    (Ns + Cs) * exp ((-Js) * 0 / (Ds * Ns)) - Ns = Cs := by
  norm_num

/-- The derivative of ln[(1 + es·Cs)/(1 + es·Js/ks)] with respect to es at es = 0, multiplied by Ds/Js, equals the thickness xrest of the layer at rest. -/
theorem scaled_thickness_log_slope_at_zero_eq_rest_thickness (Ds ks Js Cs xrest : ℝ) (hDs : 0 < Ds) (hks : 0 < ks) (hJs : 0 < Js) (hCs : 0 < Cs)
    (hne : 1 + 0 * Js / ks ≠ 0) (exrest : xrest = Ds * (Cs / Js - 1 / ks)) :
    Ds / Js * deriv (fun es ↦ log ((1 + es * Cs) / (1 + es * Js / ks))) 0 = xrest := by
  subst exrest
  have hder : HasDerivAt (fun es ↦ log ((1 + es * Cs) / (1 + es * Js / ks))) _ 0 :=
    ((((hasDerivAt_id' _).mul_const Cs).const_add 1).fun_div ((((hasDerivAt_id' _).mul_const Js).div_const ks).const_add 1) (by positivity)).log (by positivity)
  rw [hder.deriv]
  field_simp
  ring

end HalogenDiffusionThroughAMovingHalosilyl
